import Mathlib

/-!
# Pitch fluctuations of two coupled holes in a copolymer template

Two holes on a common axis repel each other through a copolymer. A quadratic template energy binds each with stiffness sa. Their displacements from equilibrium are x − p/2 and x + p/2, so x is the midpoint error and p the pitch error. The curvature of the repulsion at the equilibrium pitch is sc.

For thermal fluctuations, z is p divided by its harmonic width. The pitch energy over k_BT is z²/2 − ep·g3·z³/6 + ep²·g4·z⁴/24, where ep is the expansion parameter and ep² is proportional to temperature. The Boltzmann weight is expanded to order ep² around the Gaussian, whose moments of z², z⁴, z⁶ and z⁸ are m2, m4, m6 and m8. To this order, Zn is the normalisation, and M1 and M2 are the integrals of z and z² before division by Zn.
-/

open Real

namespace PitchFluctuationsOfTwoCoupledHoles

/-- The template energy of the two holes is the sum of a midpoint term sa·x² and a pitch term sa·p²/4, with no cross term. -/
theorem template_energy_eq_midpoint_add_pitch (sa x p : ℝ) (hsa : 0 < sa) :
    sa / 2 * ((x - p / 2) ^ 2 + (x + p / 2) ^ 2) = sa * x ^ 2 + sa * p ^ 2 / 4 := by
  ring

/-- With the Gaussian moments inserted, the combination M2 − Zn − M1², which is the leading relative correction to the pitch variance, equals ep²·(g3² − g4/2). -/
theorem pitch_variance_correction_from_gaussian_moments (ep g3 g4 m4 M1 m2 m6 m8 M2 Zn : ℝ) (hep : 0 < ep) (hg3 : 0 < g3) (hg4 : 0 < g4)
    (em4 : m4 = 3) (eM1 : M1 = ep * g3 * m4 / 6) (em2 : m2 = 1) (em6 : m6 = 15)
    (em8 : m8 = 105) (eM2 : M2 = m2 + ep ^ 2 * (g3 ^ 2 * m8 / 72 - g4 * m6 / 24))
    (eZn : Zn = 1 + ep ^ 2 * (g3 ^ 2 * m6 / 72 - g4 * m4 / 24)) :
    M2 - Zn - M1 ^ 2 = ep ^ 2 * (g3 ^ 2 - g4 / 2) := by
  subst eZn eM2 em8 em6 em2 eM1 em4
  ring

/-- For an exponential repulsion, the leading relative correction to the pitch variance depends on the template stiffness through the factor (2·sc − sa)/(sa + 2·sc)³. The derivative of this factor with respect to sa, at fixed sc, is (2·sa − 8·sc)/(sa + 2·sc)⁴. -/
theorem deriv_variance_correction_factor_wrt_template_stiffness (sa sc : ℝ) (hsa : 0 < sa) (hsc : 0 < sc) :
    deriv (fun sa ↦ (2 * sc - sa) / (sa + 2 * sc) ^ 3) sa = (2 * sa - 8 * sc) / (sa + 2 * sc) ^ 4 := by
  have hder : HasDerivAt (fun sa ↦ (2 * sc - sa) / (sa + 2 * sc) ^ 3) _ sa :=
    ((hasDerivAt_id' _).const_sub (2 * sc)).fun_div (((hasDerivAt_id' _).add_const (2 * sc)).fun_pow 3) (by positivity)
  rw [hder.deriv]
  field_simp
  ring

end PitchFluctuationsOfTwoCoupledHoles
